import Mathlib

/-!
# Energy loss of an electron to a polar optical mode: mode frequency and slope of the loss

An electron of charge −q in an isotropic parabolic band emits longitudinal optical phonons of frequency ω in a uniform, isotropic dielectric at zero temperature. The ionic displacement ξ, scaled to a kinetic energy density (∂ξ/∂t)²/2, obeys ∂²ξ/∂t² = −wt²·ξ + b·E, and D = ep0·ki·E + b·ξ, with electric field E and electric displacement D. Here wt is the vibration frequency at E = 0, b the coupling constant, ep0 the vacuum permittivity and ki the high-frequency relative permittivity. The static relative permittivity is then κ₀ = ki + b²/(ep0·wt²), and a longitudinal wave (D = 0) has ω² = wt² + b²/(ep0·ki).

For kinetic energy W ≥ ħω, define u ≥ 0 by W/ħω = cosh²u. Fermi's golden rule for the Fröhlich interaction gives the mean energy loss per path length qF₀·u/cosh²u, with F₀ a constant field. These physical relations are taken as given.
-/

open Real

namespace EnergyLossOfAnElectronTo

/-- For positive b, wt, ki and ep0, the squared longitudinal frequency wt² + b²/(ep0·ki) equals wt²·κ₀/ki, where κ₀ = ki + b²/(ep0·wt²) is the static relative permittivity. -/
theorem longitudinal_frequency_sq_eq_permittivity_ratio_mul_wt_sq (b wt ki ep0 : ℝ) (hb : 0 < b) (hwt : 0 < wt) (hki : 0 < ki) (hep0 : 0 < ep0) :
    wt ^ 2 + b ^ 2 / (ep0 * ki) = wt ^ 2 * (ki + b ^ 2 / (ep0 * wt ^ 2)) / ki := by
  field_simp

/-- Above the emission threshold (u > 0), the derivative with respect to u of u/cosh²u, the loss per path length in units of qF₀, is (1 − 2u·tanh u)/cosh²u. -/
theorem deriv_reduced_loss_per_path_length (u : ℝ) (hu : 0 < u) :
    deriv (fun u ↦ u / (cosh u) ^ 2) u = (1 - 2 * u * tanh u) / (cosh u) ^ 2 := by
  have hder : HasDerivAt (fun u ↦ u / (cosh u) ^ 2) _ u :=
    (hasDerivAt_id' _).fun_div ((hasDerivAt_id' _).cosh.fun_pow 2) (by positivity)
  rw [hder.deriv]
  simp only [Real.sinh_eq, Real.cosh_eq, Real.tanh_eq_sinh_div_cosh]
  field_simp
  ring

end EnergyLossOfAnElectronTo
